import Mathlib

/-!
# Occupancy of a CCD bulk trap with a finite capture rate

Equal charge packets pass a one-electron trap in a CCD. A full trap always emits at rate k. An empty trap captures at constant rate 1/sc, only during a packet's dwell time sd. At time t into the dwell the occupancy is fs, starting from fi and relaxing towards finfs = 1/(1 + k·sc). Counted from a packet's departure, electrons emitted before s1 rejoin it, and the next packet arrives at s2 = s1 + d; electrons emitted in the interval of length d are lost. The factor bs = exp(−k·s2) is the occupancy's decay between packets, and qs = exp(−sd/sc − k·sd) is the relaxation factor over one dwell. Fs is the occupancy at departure in the periodic state. The parameter eta scales both k·sc and qs in Fs, with eta = 0 giving instant capture (occupancy 1). Fone is the derivative with respect to eta there.
-/

open Real

namespace OccupancyOfACcdBulkTrap

/-- The occupancy fs = finfs + (fi − finfs)·exp(−(1/sc + k)·t) satisfies the rate equation during the dwell: its derivative with respect to t equals the capture term (1 − fs)/sc minus the emission term k·fs. -/
theorem dwell_occupancy_solves_rate_equation (sc k t fi finfs fs : ℝ) (hsc : 0 < sc) (hk : 0 < k) (ht : 0 < t) (hfi : 0 < fi)
    (efinfs : finfs = 1 / (1 + k * sc))
    (efs : fs = finfs + (fi - finfs) * exp ((-(1 / sc + k)) * t)) :
    deriv (fun t ↦ 1 / (1 + k * sc) + (fi - 1 / (1 + k * sc)) * exp ((-(1 / sc + k)) * t)) t = (1 - fs) / sc - k * fs := by
  subst efs efinfs
  have hder : HasDerivAt (fun t ↦ 1 / (1 + k * sc) + (fi - 1 / (1 + k * sc)) * exp ((-(1 / sc + k)) * t)) _ t :=
    (((hasDerivAt_id' _).const_mul (-(1 / sc + k))).exp.const_mul (fi - 1 / (1 + k * sc))).const_add (1 / (1 + k * sc))
  rw [hder.deriv]
  field_simp
  ring

/-- A trap left with occupancy Fs = finfs·(1 − qs)/(1 − qs·bs), which decays to bs·Fs before the next packet arrives, is back at Fs at the end of that packet's dwell. -/
theorem departure_occupancy_repeats_after_one_cycle (s1 d sd sc k s2 bs finfs qs Fs : ℝ) (hs1 : 0 < s1) (hd : 0 < d) (hsd : 0 < sd)
    (hsc : 0 < sc) (hk : 0 < k) (hne : 1 - qs * bs ≠ 0) (es2 : s2 = s1 + d)
    (ebs : bs = exp ((-k) * s2)) (efinfs : finfs = 1 / (1 + k * sc))
    (eqs : qs = exp ((-sd) / sc - k * sd)) (eFs : Fs = finfs * (1 - qs) / (1 - qs * bs)) :
    1 / (1 + k * sc) + (bs * Fs - 1 / (1 + k * sc)) * exp ((-(1 / sc + k)) * sd) = Fs := by
  subst eFs eqs efinfs ebs es2
  grind

/-- The scaled departure occupancy (1 − eta·qs)/((1 + eta·k·sc)(1 − eta·qs·bs)) has the derivative Fone = −k·sc − qs·(1 − bs) with respect to eta at eta = 0. This is the first-order correction to the occupancy 1 of instant capture. -/
theorem first_order_correction_to_departure_occupancy (s1 d sd sc k Fone s2 bs qs : ℝ) (hs1 : 0 < s1) (hd : 0 < d) (hsd : 0 < sd)
    (hsc : 0 < sc) (hk : 0 < k)
    (hne : (1 + 0 * k * sc) * (1 - 0 * exp ((-sd) / sc - k * sd) * exp ((-k) * (s1 + d))) ≠ 0)
    (eFone : Fone = deriv (fun eta ↦ (1 - eta * exp ((-sd) / sc - k * sd)) / ((1 + eta * k * sc) * (1 - eta * exp ((-sd) / sc - k * sd) * exp ((-k) * (s1 + d))))) 0)
    (es2 : s2 = s1 + d) (ebs : bs = exp ((-k) * s2)) (eqs : qs = exp ((-sd) / sc - k * sd)) :
    Fone = (-k) * sc - qs * (1 - bs) := by
  subst eqs ebs es2 eFone
  have hder : HasDerivAt (fun eta ↦ (1 - eta * exp ((-sd) / sc - k * sd)) / ((1 + eta * k * sc) * (1 - eta * exp ((-sd) / sc - k * sd) * exp ((-k) * (s1 + d))))) _ 0 :=
    (((hasDerivAt_id' _).mul_const (exp ((-sd) / sc - k * sd))).const_sub 1).fun_div (((((hasDerivAt_id' _).mul_const k).mul_const sc).const_add 1).fun_mul ((((hasDerivAt_id' _).mul_const (exp ((-sd) / sc - k * sd))).mul_const (exp ((-k) * (s1 + d)))).const_sub 1)) (by positivity)
  rw [hder.deriv]
  ring

end OccupancyOfACcdBulkTrap
